import Mathlib

/-!
# Energy identities for a proof mass on a randomly accelerated base with a buckled-beam spring

A proof mass ms moves along one axis on a base with white-noise acceleration. During one time step, its velocity relative to the base goes from v to v1, the base velocity changes by dB, and the spring, damper and transducer deliver the impulse Jk. Newton's law gives v1 = v − dB + Jk/ms.

An example spring is a massless clamped–clamped beam with length Ls, Young's modulus Ey, cross-sectional area As, second moment of area Iz and midspan deflection x. The clamps are moved together by rr times the critical distance 4π²·Iz/(As·Ls). The bending and axial energies are taken as given. They assume the deflection x·[1 − cos(2πy/Ls)]/2 at position y along the beam, Euler–Bernoulli bending, and uniform axial strain to second order in the slope.
-/

open Real

namespace EnergyIdentitiesForAProofMass

/-- For a positive mass ms with v1 = v − dB + Jk/ms, the change in kinetic energy relative to the base over one step equals the impulse Jk times the mean end velocity (v + v1)/2, plus the three terms −ms·v·dB, ms·dB²/2 and −Jk·dB/2. -/
theorem kinetic_energy_change_in_one_step (ms v dB Jk v1 : ℝ) (hms : 0 < ms) (ev1 : v1 = v - dB + Jk / ms) :
    ms * (v1 ^ 2 - v ^ 2) / 2 = (v + v1) / 2 * Jk - ms * v * dB + ms * dB ^ 2 / 2 - Jk * dB / 2 := by
  subst ev1
  field_simp
  ring

/-- For positive Ls, Ey, As, Iz and rr, the bending energy π⁴·Ey·Iz·x²/Ls³ and the axial energy (Ey·As/(2·Ls))·[π²·x²/(4·Ls) − rr·4π²·Iz/(As·Ls)]² add up to the quartic potential U₁·[(ξ² − rr + 1)² + 2·rr − 1], where U₁ = 8π⁴·Ey·Iz²/(As·Ls³) and ξ² = x²·As/(16·Iz). -/
theorem beam_bending_plus_axial_energy_eq_quartic_potential (Ls Ey As Iz rr x : ℝ) (hLs : 0 < Ls) (hEy : 0 < Ey) (hAs : 0 < As) (hIz : 0 < Iz)
    (hrr : 0 < rr) :
    π ^ 4 * Ey * Iz * x ^ 2 / Ls ^ 3 + Ey * As / (2 * Ls) * (π ^ 2 * x ^ 2 / (4 * Ls) - rr * 4 * π ^ 2 * Iz / (As * Ls)) ^ 2 = 8 * π ^ 4 * Ey * Iz ^ 2 / (As * Ls ^ 3) * ((x ^ 2 * As / (16 * Iz) - rr + 1) ^ 2 + 2 * rr - 1) := by
  field_simp
  ring

end EnergyIdentitiesForAProofMass
